import Mathlib

/-!
# Current identities for the flip of an SRAM cell by a current pulse

A noiseless model SRAM cell has node-voltage difference u and capacitance C per node. A pulse of amplitude I drives it by C du/dt = I − J(u), with restoring current J(u) = gs·u³/Us² − gs·u. Here gs is the inverters' linear conductance (minus the access conductance during read), and ±Us are the stable states at I = 0. On the path from −Us to the trip point 0, J peaks at u* = −Us/√3 with the critical current Ic.

In the derivative, x is u itself; in the expansion about u*, x = u − u* and dd = I − Ic. The overdrive is es = I/Ic − 1, and y = √3(u − u*)/Us. In the reciprocal identity, Js is the restoring current and dd = I − Js the net current. Us, gs, dd, es and Js are assumed positive.
-/

open Real

namespace CurrentIdentitiesForTheFlipOf

/-- At u* = −Us/√3, the derivative of the cubic term gs·u³/Us² with respect to the voltage equals gs, so it cancels the slope −gs of the linear term of the restoring current. -/
theorem cubic_term_slope_eq_conductance_at_peak (Us gs : ℝ) (hUs : 0 < Us) (hgs : 0 < gs) :
    deriv (fun x ↦ gs * x ^ 3 / Us ^ 2) ((-Us) / √3) = gs := by
  have hder : HasDerivAt (fun x ↦ gs * x ^ 3 / Us ^ 2) _ ((-Us) / √3) :=
    (((hasDerivAt_id' _).fun_pow 3).const_mul gs).div_const (Us ^ 2)
  rw [hder.deriv]
  grind

/-- The restoring current at u* = −Us/√3, which is the critical current Ic, equals 2·gs·Us/(3√3). -/
theorem restoring_current_value_at_peak (Us gs : ℝ) (hUs : 0 < Us) (hgs : 0 < gs) :
    gs * ((-Us) / √3) ^ 3 / Us ^ 2 - gs * ((-Us) / √3) = 2 * gs * Us / (3 * √3) := by
  field_simp
  rw [Real.sq_sqrt (by positivity)]
  ring

/-- For a pulse of amplitude I = Ic + dd, the net current I − J(u) at u = u* + x equals dd + √3·gs·x²/Us − gs·x³/Us². -/
theorem net_current_expanded_about_peak (Us gs dd x : ℝ) (hUs : 0 < Us) (hgs : 0 < gs) (hdd : 0 < dd) :
    2 * gs * Us / (3 * √3) + dd + gs * (x - Us / √3) - gs / Us ^ 2 * (x - Us / √3) ^ 3 = dd + √3 * gs / Us * x ^ 2 - gs / Us ^ 2 * x ^ 3 := by
  grind

/-- For a pulse of amplitude I = Ic(1 + es), the net current I − J(u) at u = Us(y − 1)/√3 equals Ic·(es + 3y²/2 − y³/2). -/
theorem net_current_in_scaled_variables (Us gs es y : ℝ) (hUs : 0 < Us) (hgs : 0 < gs) (hes : 0 < es) :
    2 * gs * Us / (3 * √3) * (1 + es) + gs * Us * (y - 1) / √3 - gs / Us ^ 2 * (Us * (y - 1) / √3) ^ 3 = 2 * gs * Us / (3 * √3) * (es + 3 * y ^ 2 / 2 - y ^ 3 / 2) := by
  field_simp
  rw [Real.sq_sqrt (by positivity)]
  ring

/-- For positive restoring current Js and positive net current dd, with pulse amplitude I = dd + Js, the reciprocal net current is exactly 1/dd = 1/I + Js/I² + Js²/(I²·dd). -/
theorem reciprocal_net_current_expansion_with_remainder (dd Js : ℝ) (hdd : 0 < dd) (hJs : 0 < Js) :
    1 / dd = 1 / (dd + Js) + Js / (dd + Js) ^ 2 + Js ^ 2 / ((dd + Js) ^ 2 * dd) := by
  field_simp
  ring

end CurrentIdentitiesForTheFlipOf
